import Mathlib

/-!
# Wigner function of a single quantum after linear loss

A bosonic mode holds one quantum and undergoes linear loss into vacuum with energy transmission et = η. Phase-space points are complex numbers α. In the first theorem x = |α|², cw = 1 − s with s the ordering parameter, and deriv differentiates with respect to cw at fixed x. In the second, u = |α|² at the output point.

Two premises are used. First, the s-ordered distribution Wₛ of one quantum is G + 2 ∂G/∂cw, where G = (2/(π·cw))·exp(−2x/cw) is the normalised Gaussian of variance cw/4 in each real coordinate. Second, the output Wigner function is (1/η)·Wₛ(α/√η) with s = 1 − 1/η, which means setting cw = 1/et and x = u/et and dividing by et. The theorems verify the differentiation and the substitution.
-/

open Real

namespace WignerFunctionOfASingleQuantum

/-- For positive x and cw, the Gaussian G plus twice its derivative with respect to cw equals (2/(π·cw))·(1 − 2/cw + 4x/cw²)·exp(−2x/cw), the expression for the s-ordered distribution of one quantum. -/
theorem one_quantum_s_ordered_distribution_from_gaussian (x cw : ℝ) (hx : 0 < x) (hcw : 0 < cw) :
    2 / (π * cw) * exp ((-2) * x / cw) + 2 * deriv (fun cw ↦ 2 / (π * cw) * exp ((-2) * x / cw)) cw = 2 / (π * cw) * (1 - 2 / cw + 4 * x / cw ^ 2) * exp ((-2) * x / cw) := by
  have hder : HasDerivAt (fun cw ↦ 2 / (π * cw) * exp ((-2) * x / cw)) _ cw :=
    ((hasDerivAt_const _ 2).fun_div ((hasDerivAt_id' _).const_mul π) (by positivity)).fun_mul ((hasDerivAt_const _ ((-2) * x)).fun_div (hasDerivAt_id' _) (by positivity)).exp
  rw [hder.deriv]
  field_simp
  ring

/-- For positive u and et, the one-quantum s-ordered expression at cw = 1/et and x = u/et, divided by et, equals (2/π)·(1 − 2·et + 4·et·u)·exp(−2u), the expression for the Wigner function after loss. -/
theorem one_quantum_wigner_after_loss_by_rescaling (u et : ℝ) (hu : 0 < u) (het : 0 < et) :
    2 / (π * (1 / et)) * (1 - 2 / (1 / et) + 4 * (u / et) / (1 / et) ^ 2) * exp ((-2) * (u / et) / (1 / et)) / et = 2 / π * (1 - 2 * et + 4 * et * u) * exp ((-2) * u) := by
  field_simp

end WignerFunctionOfASingleQuantum
